import Mathlib

/-!
# Shrinkage and lifetime of a spherical amorphous pocket in a crystal

A spherical amorphous pocket enclosed by crystal recrystallises from its interface inward at constant temperature. Its excess free energy over perfect crystal consists of a volume term with density gv and an interface term with isotropic free energy gam per area. Elastic energy and the density difference between the phases are neglected. The interface moves at the speed M · (gv + 2 gam/r), where r is the radius of the pocket and M the interface mobility, that is, the speed per driving force. This law is assumed to hold down to r = 0, and gv, gam and M are uniform. The initial radius is r0, and tS is the lifetime, the time in which the pocket shrinks from r0 to zero.
-/

open Real

namespace ShrinkageAndLifetimeOfASpherical

/-- The shrinkage speed of a pocket of radius r equals the flat-interface speed M · gv times the factor 1 + r_c/r, with the capillary length r_c = 2 gam/gv. -/
theorem shrinkage_speed_eq_flat_speed_mul_curvature_factor (r gam gv M : ℝ) (hr : 0 < r) (hgam : 0 < gam) (hgv : 0 < gv) (hM : 0 < M) :
    M * (gv + 2 * gam / r) = M * gv * (1 + 2 * gam / gv / r) := by
  field_simp

/-- The small-pocket form of the lifetime, r0²/(2 r_c v₀) with the capillary length r_c = 2 gam/gv and the flat-interface speed v₀ = M · gv, equals r0²/(4 gam · M). -/
theorem small_pocket_lifetime_eq_interface_form (r0 gam gv M : ℝ) (hr0 : 0 < r0) (hgam : 0 < gam) (hgv : 0 < gv) (hM : 0 < M) :
    r0 ^ 2 / (2 * (2 * gam / gv) * (M * gv)) = r0 ^ 2 / (4 * gam * M) := by
  field_simp
  ring

/-- The derivative of the lifetime with respect to the initial radius is the reciprocal of the initial shrinkage speed. -/
theorem deriv_lifetime_initial_radius_eq_inv_initial_speed (r0 gam gv M : ℝ) (hr0 : 0 < r0) (hgam : 0 < gam) (hgv : 0 < gv) (hM : 0 < M) :
    deriv (fun r0 ↦ (r0 - 2 * gam / gv * log (1 + gv * r0 / (2 * gam))) / (M * gv)) r0 = 1 / (M * gv * (1 + 2 * gam / (gv * r0))) := by
  have hder : HasDerivAt (fun r0 ↦ (r0 - 2 * gam / gv * log (1 + gv * r0 / (2 * gam))) / (M * gv)) _ r0 :=
    ((hasDerivAt_id' _).fun_sub ((((((hasDerivAt_id' _).const_mul gv).div_const (2 * gam)).const_add 1).log (by positivity)).const_mul (2 * gam / gv))).div_const (M * gv)
  rw [hder.deriv]
  field_simp
  ring

/-- At fixed initial radius and fixed free energies gam and gv, the derivative of the logarithm of the lifetime with respect to the logarithm of the interface mobility is −1. -/
theorem log_log_slope_lifetime_mobility_eq_neg_one (r0 gam gv M tS : ℝ) (hr0 : 0 < r0) (hgam : 0 < gam) (hgv : 0 < gv) (hM : 0 < M)
    (hne : tS ≠ 0)
    (etS : tS = (r0 - 2 * gam / gv * log (1 + gv * r0 / (2 * gam))) / (M * gv)) :
    M * deriv (fun M ↦ (r0 - 2 * gam / gv * log (1 + gv * r0 / (2 * gam))) / (M * gv)) M / tS = -1 := by
  subst etS
  have hder : HasDerivAt (fun M ↦ (r0 - 2 * gam / gv * log (1 + gv * r0 / (2 * gam))) / (M * gv)) _ M :=
    (hasDerivAt_const _ (r0 - 2 * gam / gv * log (1 + gv * r0 / (2 * gam)))).fun_div ((hasDerivAt_id' _).mul_const gv) (by positivity)
  rw [hder.deriv]
  grind

end ShrinkageAndLifetimeOfASpherical
